import Mathlib

/-!
# Polarisation coupled to volume in a model ferroelectric plate

A model ferroelectric plate between short-circuited electrodes has uniform reduced polarisation φ and relative volume change dil, positive for expansion. Elasticity is harmonic and φ couples to volume alone. With w = φ², the free energy density under hydrostatic pressure Ps is

f = a·w/2 + u·w²/4 + vs·w³/6 + ls·dil·w + Ks·dil²/2 + Ps·dil.

Here a is linear in temperature, u and vs are the quartic and sixth-order coefficients, ls is the coupling coefficient and Ks is the bulk modulus. Eliminating dil at zero pressure gives f = a·w/2 + û·w²/4 + vs·w³/6, with û = u − 2·ls²/Ks. For û < 0 the transition is first order, and us = −û denotes the magnitude of this effective quartic coefficient. The theorems take Ks, ls, Ps, us and vs to be positive.
-/

open Real

namespace PolarisationCoupledToVolumeInA

/-- For effective quartic coefficient −us, the free energy density divided by φ², namely a/2 − us·φ²/4 + vs·φ⁴/6, is zero at the transition values a = 3·us²/(16·vs) and φ² = 3·us/(4·vs). -/
theorem ordered_state_energy_vanishes_at_first_order_transition (us vs : ℝ) (hus : 0 < us) (hvs : 0 < vs) :
    3 * us ^ 2 / (32 * vs) - us * (3 * us / (4 * vs)) / 4 + vs * (3 * us / (4 * vs)) ^ 2 / 6 = 0 := by
  field_simp
  ring

/-- At fixed squared polarisation w > 0 and pressure Ps, the sum of the coupling, elastic and pressure terms has zero derivative with respect to the volume change at dil = −(Ps + ls·w)/Ks. -/
theorem energy_stationary_in_volume_under_pressure (Ks ls Ps w : ℝ) (hKs : 0 < Ks) (hls : 0 < ls) (hPs : 0 < Ps) (hw : 0 < w) :
    deriv (fun dil ↦ ls * dil * w + Ks * dil ^ 2 / 2 + Ps * dil) ((-(Ps + ls * w)) / Ks) = 0 := by
  have hder : HasDerivAt (fun dil ↦ ls * dil * w + Ks * dil ^ 2 / 2 + Ps * dil) _ ((-(Ps + ls * w)) / Ks) :=
    ((((hasDerivAt_id' _).const_mul ls).mul_const w).fun_add ((((hasDerivAt_id' _).fun_pow 2).const_mul Ks).div_const 2)).fun_add ((hasDerivAt_id' _).const_mul Ps)
  rw [hder.deriv]
  grind

/-- With dil = −(Ps + ls·w)/Ks substituted, the sum of the coupling, elastic and pressure terms has derivative −ls·Ps/Ks with respect to w at w = 0. This is their contribution to the coefficient of φ² in the free energy density. -/
theorem pressure_contribution_to_squared_polarisation_coefficient (Ks ls Ps : ℝ) (hKs : 0 < Ks) (hls : 0 < ls) (hPs : 0 < Ps) :
    deriv (fun w ↦ ls * ((-(Ps + ls * w)) / Ks) * w + Ks * ((-(Ps + ls * w)) / Ks) ^ 2 / 2 + Ps * ((-(Ps + ls * w)) / Ks)) 0 = (-ls) * Ps / Ks := by
  have hder : HasDerivAt (fun w ↦ ls * ((-(Ps + ls * w)) / Ks) * w + Ks * ((-(Ps + ls * w)) / Ks) ^ 2 / 2 + Ps * ((-(Ps + ls * w)) / Ks)) _ 0 :=
    (((((((hasDerivAt_id' _).const_mul ls).const_add Ps).fun_neg.div_const Ks).const_mul ls).fun_mul (hasDerivAt_id' _)).fun_add (((((((hasDerivAt_id' _).const_mul ls).const_add Ps).fun_neg.div_const Ks).fun_pow 2).const_mul Ks).div_const 2)).fun_add (((((hasDerivAt_id' _).const_mul ls).const_add Ps).fun_neg.div_const Ks).const_mul Ps)
  rw [hder.deriv]
  grind

end PolarisationCoupledToVolumeInA
